import Mathlib

/-!
# Median pitting potential of a film in a potential sweep

A chromium film of area A stands in acidic chloride while its potential E rises at the constant rate s from E₀. Pits nucleate independently, as a Poisson process, at the rate per area g·exp(E/b), with g and b constant. The film has no pit at the start, and the pitting potential is the potential at which the first pit nucleates.

In the theorems, bb is the potential scale b. The dimensionless th is A·r₀·b/s, where r₀ = g·exp(E₀/b) is the nucleation rate per area at the start. The potential q is s·ln 2/(A·g). The median pitting potential lies bb·ln(1 + ln 2/th) above E₀. In the limit of a sweep from far below, the median is bb·ln(q/bb).
-/

open Real

namespace MedianPittingPotentialOfAFilm

/-- At fixed bb, the derivative of the median's climb above the starting potential with respect to ln th is −bb/(1 + th/ln 2). -/
theorem median_climb_slope_in_log_th (th bb : ℝ) (hth : 0 < th) (hbb : 0 < bb) (hne : 1 + th / log 2 ≠ 0) (hne1 : log 2 ≠ 0) :
    th * deriv (fun th ↦ bb * log (1 + log 2 / th)) th = (-bb) / (1 + th / log 2) := by
  have hder : HasDerivAt (fun th ↦ bb * log (1 + log 2 / th)) _ th :=
    ((((hasDerivAt_const _ (log 2)).fun_div (hasDerivAt_id' _) (by positivity)).const_add 1).log (by positivity)).const_mul bb
  rw [hder.deriv]
  field_simp
  ring

/-- At fixed q, the derivative of the far-below median bb·ln(q/bb) with respect to the potential scale bb is ln(q/bb) − 1. -/
theorem far_below_median_deriv_in_potential_scale (bb q : ℝ) (hbb : 0 < bb) (hq : 0 < q) :
    deriv (fun bb ↦ bb * log (q / bb)) bb = log (q / bb) - 1 := by
  have hder : HasDerivAt (fun bb ↦ bb * log (q / bb)) _ bb :=
    (hasDerivAt_id' _).fun_mul (((hasDerivAt_const _ q).fun_div (hasDerivAt_id' _) (by positivity)).log (by positivity))
  rw [hder.deriv]
  field_simp
  ring

end MedianPittingPotentialOfAFilm
